import Mathlib

/-!
# Activity coefficients and interaction coefficient in a ternary tin liquid with quadratic excess Gibbs energy

Liquid tin contains two solutes, M and j, for example nickel and antimony. The amounts of M, j and tin in moles are a, b and s, and Nt is their sum. The mole fractions are x_M = a/Nt, x_j = b/Nt and x_Sn = 1 − x_M − x_j.

The model assumes an excess Gibbs energy which, divided by RT, is (wa·a·s + wb·b·s + wc·a·b)/(a + b + s). The dimensionless parameters wa, wb and wc belong to the pairs M–Sn, j–Sn and M–j. Per mole of liquid this quantity is Q = wa·x_M·x_Sn + wb·x_j·x_Sn + wc·x_M·x_j.

The logarithm of an activity coefficient, ln γ, is the derivative of the excess Gibbs energy over RT with respect to the amount of that component, at fixed temperature, pressure and other amounts. In the last theorem, y is the mole fraction x_j.
-/

open Real

namespace ActivityCoefficientsAndInteractionCoefficientIn

/-- For positive amounts of all three components, the derivative of the excess Gibbs energy over RT with respect to the amount of M, which is ln γ_M, equals wa·x_Sn + wc·x_j − Q. -/
theorem ln_activity_coeff_solute_eq_deriv_excess_gibbs (a b s wa wb wc Nt : ℝ) (ha : 0 < a) (hb : 0 < b) (hs : 0 < s) (eNt : Nt = a + b + s) :
    deriv (fun a ↦ (wa * a * s + wb * b * s + wc * a * b) / (a + b + s)) a = wa * (1 - a / Nt - b / Nt) + wc * (b / Nt) - (wa * (a / Nt) * (1 - a / Nt - b / Nt) + wb * (b / Nt) * (1 - a / Nt - b / Nt) + wc * (a / Nt) * (b / Nt)) := by
  subst eNt
  have hder : HasDerivAt (fun a ↦ (wa * a * s + wb * b * s + wc * a * b) / (a + b + s)) _ a :=
    (((((hasDerivAt_id' _).const_mul wa).mul_const s).add_const (wb * b * s)).fun_add (((hasDerivAt_id' _).const_mul wc).mul_const b)).fun_div (((hasDerivAt_id' _).add_const b).add_const s) (by positivity)
  rw [hder.deriv]
  field_simp
  ring

/-- For positive amounts of all three components, the derivative of the excess Gibbs energy over RT with respect to the amount of tin, which is ln γ_Sn, equals wa·x_M + wb·x_j − Q. -/
theorem ln_activity_coeff_tin_eq_deriv_excess_gibbs (a b s wa wb wc Nt : ℝ) (ha : 0 < a) (hb : 0 < b) (hs : 0 < s) (eNt : Nt = a + b + s) :
    deriv (fun s ↦ (wa * a * s + wb * b * s + wc * a * b) / (a + b + s)) s = wa * (a / Nt) + wb * (b / Nt) - (wa * (a / Nt) * (1 - a / Nt - b / Nt) + wb * (b / Nt) * (1 - a / Nt - b / Nt) + wc * (a / Nt) * (b / Nt)) := by
  subst eNt
  have hder : HasDerivAt (fun s ↦ (wa * a * s + wb * b * s + wc * a * b) / (a + b + s)) _ s :=
    ((((hasDerivAt_id' _).const_mul (wa * a)).fun_add ((hasDerivAt_id' _).const_mul (wb * b))).add_const (wc * a * b)).fun_div ((hasDerivAt_id' _).const_add (a + b)) (by positivity)
  rw [hder.deriv]
  field_simp
  ring

/-- With x_M = 0, the derivative of the model's expression for ln γ_M with respect to x_j, taken at x_j = 0, is wc − wa − wb. This is the Wagner interaction coefficient of M and j in the model. -/
theorem interaction_coeff_at_infinite_dilution (wa wb wc : ℝ) :
    deriv (fun y ↦ wa * (1 - 0 - y) + wc * y - (wa * 0 * (1 - 0 - y) + wb * y * (1 - 0 - y) + wc * 0 * y)) 0 = wc - wa - wb := by
  have hder : HasDerivAt (fun y ↦ wa * (1 - 0 - y) + wc * y - (wa * 0 * (1 - 0 - y) + wb * y * (1 - 0 - y) + wc * 0 * y)) _ 0 :=
    ((((hasDerivAt_id' _).const_sub (1 - 0)).const_mul wa).fun_add ((hasDerivAt_id' _).const_mul wc)).fun_sub (((((hasDerivAt_id' _).const_sub (1 - 0)).const_mul (wa * 0)).fun_add (((hasDerivAt_id' _).const_mul wb).fun_mul ((hasDerivAt_id' _).const_sub (1 - 0)))).fun_add ((hasDerivAt_id' _).const_mul (wc * 0)))
  rw [hder.deriv]
  ring

end ActivityCoefficientsAndInteractionCoefficientIn
